import Mathlib

/-!
# Optical impermeability of a crystal with varying local polarisation

In a crystal with a cubic unpolarised state, the local polarisation has components p1, p2, p3 along the cubic axes. The impermeability is the inverse of the relative permittivity tensor at a fixed optical wavelength. Polarisation changes its diagonal component along an axis by ga times the squared polarisation component along that axis plus gb times the sum of the other two squares. Stress terms are left out.

In one case, eight ⟨111⟩ polarisation variants of equal magnitude fill equal volumes. The mean impermeability is be; locally it is be + 2·b1 along the polarisation and be − b1 across it.

In the other case, axis 3 is a fourfold axis of the polarisation distribution, so axes 1 and 2 are equivalent. The fraction of the mean square polarisation due to the component along axis 3 is w. B1 and B3 are the mean impermeability changes along axes 1 and 3, divided by the mean square polarisation.
-/

open Real

namespace OpticalImpermeabilityOfACrystalWith

/-- The sum of the three diagonal impermeability changes equals ga + 2·gb times the squared magnitude of the local polarisation. -/
theorem trace_impermeability_change_eq_mul_polarisation_sq (ga gb p1 p2 p3 : ℝ) (hga : 0 < ga) (hgb : 0 < gb) (hp1 : 0 < p1) (hp2 : 0 < p2)
    (hp3 : 0 < p3) :
    ga * p1 ^ 2 + gb * (p2 ^ 2 + p3 ^ 2) + ga * p2 ^ 2 + gb * (p1 ^ 2 + p3 ^ 2) + ga * p3 ^ 2 + gb * (p1 ^ 2 + p2 ^ 2) = (ga + 2 * gb) * (p1 ^ 2 + p2 ^ 2 + p3 ^ 2) := by
  ring

/-- For the eight ⟨111⟩ variants, the mean relative permittivity, written as one third of the trace of the local relative permittivity, minus the inverse of the mean impermeability equals 2·b1² / (be·(be + 2·b1)·(be − b1)). -/
theorem mean_relative_permittivity_sub_inverse_mean_impermeability (be b1 : ℝ) (hbe : 0 < be) (hb1 : 0 < b1) (hne : be - b1 ≠ 0)
    (hne1 : be * (be + 2 * b1) * (be - b1) ≠ 0) :
    (1 / (be + 2 * b1) + 2 / (be - b1)) / 3 - 1 / be = 2 * b1 ^ 2 / (be * (be + 2 * b1) * (be - b1)) := by
  field_simp
  ring

/-- The mean impermeability change along axis 3 minus that along axis 1, per mean square polarisation, equals (ga − gb)·(3·w − 1)/2. -/
theorem axial_impermeability_difference (ga gb w B1 B3 : ℝ) (hga : 0 < ga) (hgb : 0 < gb) (hw : 0 < w)
    (eB1 : B1 = ga * (1 - w) / 2 + gb * (w + (1 - w) / 2)) (eB3 : B3 = ga * w + gb * (1 - w)) :
    B3 - B1 = (ga - gb) * (3 * w - 1) / 2 := by
  subst eB3 eB1
  ring

/-- The average over the three axes of the mean impermeability change, per mean square polarisation, equals (ga + 2·gb)/3, whatever the positive value of w. -/
theorem axis_average_impermeability_change (ga gb w B1 B3 : ℝ) (hga : 0 < ga) (hgb : 0 < gb) (hw : 0 < w)
    (eB1 : B1 = ga * (1 - w) / 2 + gb * (w + (1 - w) / 2)) (eB3 : B3 = ga * w + gb * (1 - w)) :
    (B3 + 2 * B1) / 3 = (ga + 2 * gb) / 3 := by
  subst eB3 eB1
  ring

end OpticalImpermeabilityOfACrystalWith
